import Mathlib

/-!
# Electron wind force on atoms in a metal

Free conduction electrons scatter elastically from heavy atoms at rest and transfer momentum to them, which gives the wind force. The scattering depends on the angle alone. For two electron states of equal spin, ka and kb are the wave vector components along x, fa and fb the occupations, and w is the scattering rate from one state, if filled, into the other, if empty, the same in both directions. ms is the electron mass, nn the total number of electrons per volume and SS the transport cross-section of an atom. Two opposite beams have the speeds vv + uu and vv − uu, with uu < vv. ch is the elementary charge (an electron carries −ch), fld the field component along x and NN the number of identical atoms per volume. These atoms provide all the scattering, so the mean free path is L = 1/(NN·SS), independent of energy. To first order in the field, the wind force on one atom is −nn·ch·L·SS·fld.
-/

open Real

namespace ElectronWindForceOnAtomsIn

/-- For scattering back and forth between two states with equal rates, the net momentum transferred to the atom per unit time, divided by ħ, is the same with and without the Pauli blocking factors. -/
theorem pauli_blocking_cancels_in_pair_momentum_transfer (ka kb fa fb w : ℝ) (hka : 0 < ka) (hkb : 0 < kb) (hfa : 0 < fa) (hfb : 0 < fb)
    (hw : 0 < w) :
    (ka - kb) * w * fa * (1 - fb) + (kb - ka) * w * fb * (1 - fa) = (ka - kb) * w * fa + (kb - ka) * w * fb := by
  ring

/-- Two opposite electron beams, each with half the total density and with speeds v + u and v − u, exert forces on an atom whose difference is 2nmSvu. -/
theorem net_force_of_opposite_beams_linear_in_drift (ms nn vv uu SS : ℝ) (hms : 0 < ms) (hnn : 0 < nn) (hvv : 0 < vv) (huu : 0 < uu)
    (hSS : 0 < SS) :
    ms * SS * (nn / 2) * ((vv + uu) ^ 2 - (vv - uu) ^ 2) = 2 * nn * ms * SS * vv * uu := by
  ring

/-- The wind force on all atoms in a unit volume equals −neE, the force of the field on the electrons in that volume. -/
theorem total_wind_force_eq_field_force_on_electrons (fld ch nn SS NN : ℝ) (hfld : 0 < fld) (hch : 0 < ch) (hnn : 0 < nn) (hSS : 0 < SS)
    (hNN : 0 < NN) :
    (-NN) * nn * (1 / (NN * SS)) * SS * ch * fld = (-nn) * ch * fld := by
  field_simp

/-- If each atom has the direct valence n/N, which neutralizes the electrons, its effective valence n/N − nLS is zero. -/
theorem effective_valence_zero_in_neutral_metal (nn SS NN : ℝ) (hnn : 0 < nn) (hSS : 0 < SS) (hNN : 0 < NN) :
    nn / NN - nn * (1 / (NN * SS)) * SS = 0 := by
  field_simp
  ring

end ElectronWindForceOnAtomsIn
